import Mathlib

/-!
# Voltage of a floating conductor under a pulsed ioniser

A floating conductor faces an ioniser that emits positive and negative ions in turn, each for half of the period T. The conductor has a fixed capacitance C to its grounded surroundings and no leakage path other than the air; induced charge is neglected. The ion current onto it is linear in its voltage V relative to ground, with the same conductance G in both halves, and vanishes at V = Vs in a positive half and at V = −Vs in a negative half. Switching is instantaneous.

The time constant is tau = C/G. In the first theorem, t is the time since the start of a positive half and V0 is the voltage at that start. In the second, q = exp(−T/(2·tau)) is the factor by which the deviation from Vs or −Vs shrinks during one half.
-/

open Real

namespace VoltageOfAFloatingConductorUnder

/-- For a starting voltage V0 > 0, the voltage V(t) = Vs + (V0 − Vs)·exp(−t/tau) in a positive half satisfies tau·dV/dt = Vs − V at any time t > 0. -/
theorem positive_half_voltage_satisfies_rate_equation (t tau Vs V0 : ℝ) (ht : 0 < t) (htau : 0 < tau) (hVs : 0 < Vs) (hV0 : 0 < V0) :
    tau * deriv (fun t ↦ Vs + (V0 - Vs) * exp ((-t) / tau)) t = Vs - (Vs + (V0 - Vs) * exp ((-t) / tau)) := by
  have hder : HasDerivAt (fun t ↦ Vs + (V0 - Vs) * exp ((-t) / tau)) _ t :=
    (((hasDerivAt_id' _).fun_neg.div_const tau).exp.const_mul (V0 - Vs)).const_add Vs
  rw [hder.deriv]
  field_simp
  ring

/-- For a conductor that is neutral when a full positive half begins, three successive half-period steps give a voltage at the third switching instant equal to the periodic peak voltage Vs·(1 − q)/(1 + q) times 1 + q³. -/
theorem third_switching_voltage_from_neutral_start (Vs q : ℝ) (hVs : 0 < Vs) (hq : 0 < q) :
    Vs * (1 - q) - q * (Vs * (1 - q) - q * Vs * (1 - q)) = Vs * (1 - q) / (1 + q) * (1 + q ^ 3) := by
  field_simp
  ring

end VoltageOfAFloatingConductorUnder
